import Mathlib

/-!
# Internal parameter of wurtzite GaN with equal bonds under strain

In wurtzite GaN, each atom has one bond parallel to the c axis and three inclined bonds. The lattice constants of the unstrained crystal are aa (in the basal plane) and cc (along the c axis). The internal parameter u is the length of the axial bond divided by the lattice constant along c. The model assumes that all four bonds stay equal in length under axial strain and under equal strain along both in-plane axes, which gives u = 1/4 + aa²/(3cc²) in the unstrained crystal. The variable x is the applied strain, positive in extension: along c in the first derivative, and along both in-plane axes in the other two. In the last one, the c axis is free of stress and takes the strain −k·x, where k = 2C₁₃/C₃₃ is formed from the elastic constants C₁₃ and C₃₃ and is taken as positive.
-/

open Real

namespace InternalParameterOfWurtziteGanWith

/-- With u = 1/4 + aa²/(3cc²), the squared length of the axial bond equals the squared length of an inclined bond. -/
theorem axial_and_inclined_bond_lengths_sq_eq (aa cc : ℝ) (haa : 0 < aa) (hcc : 0 < cc) :
    ((1 / 4 + aa ^ 2 / (3 * cc ^ 2)) * cc) ^ 2 = aa ^ 2 / 3 + (1 / 2 - (1 / 4 + aa ^ 2 / (3 * cc ^ 2))) ^ 2 * cc ^ 2 := by
  field_simp
  ring

/-- The derivative of u with respect to strain along c, with the in-plane dimensions clamped, is −2aa²/(3cc²) at zero strain. -/
theorem deriv_internal_parameter_axial_strain (aa cc : ℝ) (haa : 0 < aa) (hcc : 0 < cc) (hne : 3 * cc ^ 2 * (1 + 0) ^ 2 ≠ 0) :
    deriv (fun x ↦ 1 / 4 + aa ^ 2 / (3 * cc ^ 2 * (1 + x) ^ 2)) 0 = (-2) * aa ^ 2 / (3 * cc ^ 2) := by
  have hder : HasDerivAt (fun x ↦ 1 / 4 + aa ^ 2 / (3 * cc ^ 2 * (1 + x) ^ 2)) _ 0 :=
    ((hasDerivAt_const _ (aa ^ 2)).fun_div ((((hasDerivAt_id' _).const_add 1).fun_pow 2).const_mul (3 * cc ^ 2)) (by positivity)).const_add (1 / 4)
  rw [hder.deriv]
  field_simp
  ring

/-- The derivative of u with respect to equal strain along both in-plane axes, with c clamped, is 2aa²/(3cc²) at zero strain. -/
theorem deriv_internal_parameter_biaxial_strain (aa cc : ℝ) (haa : 0 < aa) (hcc : 0 < cc) :
    deriv (fun x ↦ 1 / 4 + aa ^ 2 * (1 + x) ^ 2 / (3 * cc ^ 2)) 0 = 2 * aa ^ 2 / (3 * cc ^ 2) := by
  have hder : HasDerivAt (fun x ↦ 1 / 4 + aa ^ 2 * (1 + x) ^ 2 / (3 * cc ^ 2)) _ 0 :=
    (((((hasDerivAt_id' _).const_add 1).fun_pow 2).const_mul (aa ^ 2)).div_const (3 * cc ^ 2)).const_add (1 / 4)
  rw [hder.deriv]
  ring

/-- For a crystal with the ideal ratio cc/aa = √(8/3) and a c axis that contracts by k times the in-plane strain, the derivative of u with respect to that in-plane strain is (1 + k)/4 at zero strain. -/
theorem deriv_internal_parameter_biaxial_strain_free_c_axis (k : ℝ) (hk : 0 < k) (hne : 8 * (1 - k * 0) ^ 2 ≠ 0) :
    deriv (fun x ↦ 1 / 4 + (1 + x) ^ 2 / (8 * (1 - k * x) ^ 2)) 0 = (1 + k) / 4 := by
  have hder : HasDerivAt (fun x ↦ 1 / 4 + (1 + x) ^ 2 / (8 * (1 - k * x) ^ 2)) _ 0 :=
    ((((hasDerivAt_id' _).const_add 1).fun_pow 2).fun_div (((((hasDerivAt_id' _).const_mul k).const_sub 1).fun_pow 2).const_mul 8) (by positivity)).const_add (1 / 4)
  rw [hder.deriv]
  ring

end InternalParameterOfWurtziteGanWith
